import Mathlib

/-!
# Gas compression by a uniform vapour jet

A uniform vapour jet drags a trace gas from its inlet, at position 0, towards its outlet, while diffusion acts against the density gradient. The flow is steady and one-dimensional, without side losses. The drag is linear in the relative drift, and the momentum carried by the mean gas motion is neglected. The jet speed is spd, the jet length along the pumping direction ell, and the diffusivity of the gas in the vapour dif. The number density of the gas is nin at the inlet and prof at the distance x from it; flux is the net particle flux of the gas per unit area, positive in the pumping direction. The zero-flow compression ratio is exp(spd·ell/dif). Its exponent is also written kap·y, where y is the number density of the vapour and kap a constant at fixed jet speed, jet length and temperature.
-/

open Real

namespace GasCompressionByAUniformVapour

/-- For the exponential density profile with a net flow, the drift flux minus the diffusivity times the density gradient equals the given particle flux at every x > 0. -/
theorem density_profile_satisfies_flux_law (x spd dif nin flux prof : ℝ) (hx : 0 < x) (hspd : 0 < spd) (hdif : 0 < dif)
    (hnin : 0 < nin) (hflux : 0 < flux)
    (eprof : prof = flux / spd + (nin - flux / spd) * exp (spd * x / dif)) :
    spd * prof - dif * deriv (fun x ↦ flux / spd + (nin - flux / spd) * exp (spd * x / dif)) x = flux := by
  subst eprof
  have hder : HasDerivAt (fun x ↦ flux / spd + (nin - flux / spd) * exp (spd * x / dif)) _ x :=
    ((((hasDerivAt_id' _).const_mul spd).div_const dif).exp.const_mul (nin - flux / spd)).const_add (flux / spd)
  rw [hder.deriv]
  field_simp
  ring

/-- The outlet-to-inlet density ratio given by the profile equals the zero-flow compression ratio K minus flux/(spd·nin) times (K − 1). -/
theorem density_ratio_with_net_flow (ell spd dif nin flux : ℝ) (hell : 0 < ell) (hspd : 0 < spd) (hdif : 0 < dif)
    (hnin : 0 < nin) (hflux : 0 < flux) :
    (flux / spd + (nin - flux / spd) * exp (spd * ell / dif)) / nin = exp (spd * ell / dif) - flux / (spd * nin) * (exp (spd * ell / dif) - 1) := by
  field_simp
  ring

/-- The logarithmic derivative of the zero-flow compression ratio exp(kap·y) with respect to the logarithm of the vapour density y equals the exponent kap·y. -/
theorem relative_sensitivity_of_compression_to_vapour_density (kap y : ℝ) (hkap : 0 < kap) (hy : 0 < y) :
    deriv (fun y ↦ exp (kap * y)) y * y / exp (kap * y) = kap * y := by
  have hder : HasDerivAt (fun y ↦ exp (kap * y)) _ y :=
    ((hasDerivAt_id' _).const_mul kap).exp
  rw [hder.deriv]
  field_simp

end GasCompressionByAUniformVapour
